import Mathlib

/-!
# Gap potential and transfer function of a guarded flat Kelvin probe

A sample surface at z = 0 carries the prescribed potential V0·cos(kx), with amplitude V0, wavenumber k and lateral coordinate x. A flat conducting probe of unlimited extent, at height z = d, is held at the bias U, counted from the mean contact potential difference. The gap is a charge-free vacuum treated electrostatically, and its potential is taken as

φ(x,z) = U·z/d + V0·cos(kx)·sinh(k(d − z))/sinh(kd).

The normal field is E_z = −∂φ/∂z. At the point x of the probe it vanishes when U = H(kd)·V0·cos(kx), where H(u) = u/sinh u is the transfer function and u = kd is the dimensionless height. The theorems check the boundary values of φ and compute derivatives of φ and H. Each is stated for positive values of all its variables.
-/

open Real

namespace GapPotentialAndTransferFunctionOf

/-- At the sample surface z = 0, the gap potential φ equals the prescribed surface potential V0·cos(kx). -/
theorem gap_potential_at_sample_eq_surface_potential (x k d U V0 : ℝ) (hx : 0 < x) (hk : 0 < k) (hd : 0 < d) (hU : 0 < U) (hV0 : 0 < V0) :
    U * 0 / d + V0 * cos (k * x) * sinh (k * (d - 0)) / sinh (k * d) = V0 * cos (k * x) := by
  field_simp
  ring

/-- At the probe face z = d, the gap potential φ equals the bias U. -/
theorem gap_potential_at_probe_eq_bias (x k d U V0 : ℝ) (hx : 0 < x) (hk : 0 < k) (hd : 0 < d) (hU : 0 < U) (hV0 : 0 < V0) :
    U * d / d + V0 * cos (k * x) * sinh (k * (d - d)) / sinh (k * d) = U := by
  simp only [Real.sinh_eq, Real.cosh_eq, Real.tanh_eq_sinh_div_cosh]
  field_simp
  ring

/-- The normal field E_z = −∂φ/∂z of the gap potential is −U/d + k·V0·cos(kx)·cosh(k(d − z))/sinh(kd). -/
theorem normal_field_of_gap_potential (x z k d U V0 : ℝ) (hx : 0 < x) (hz : 0 < z) (hk : 0 < k) (hd : 0 < d) (hU : 0 < U)
    (hV0 : 0 < V0) :
    -deriv (fun z ↦ U * z / d + V0 * cos (k * x) * sinh (k * (d - z)) / sinh (k * d)) z = (-U) / d + k * V0 * cos (k * x) * cosh (k * (d - z)) / sinh (k * d) := by
  have hder : HasDerivAt (fun z ↦ U * z / d + V0 * cos (k * x) * sinh (k * (d - z)) / sinh (k * d)) _ z :=
    (((hasDerivAt_id' _).const_mul U).div_const d).fun_add (((((hasDerivAt_id' _).const_sub d).const_mul k).sinh.const_mul (V0 * cos (k * x))).div_const (sinh (k * d)))
  rw [hder.deriv]
  ring

/-- For u > 0, the derivative of the transfer function H(u) = u/sinh u with respect to u is (sinh u − u·cosh u)/sinh²u. -/
theorem transfer_function_derivative (u : ℝ) (hu : 0 < u) :
    deriv (fun u ↦ u / sinh u) u = (sinh u - u * cosh u) / (sinh u) ^ 2 := by
  have hder : HasDerivAt (fun u ↦ u / sinh u) _ u :=
    (hasDerivAt_id' _).fun_div (hasDerivAt_id' _).sinh (by positivity)
  rw [hder.deriv]
  ring

/-- At fixed wavenumber k, the logarithmic derivative of the transfer function with respect to the probe height, d·∂(ln H(kd))/∂d, equals 1 − kd·coth(kd). -/
theorem transfer_function_log_derivative_in_height (k d : ℝ) (hk : 0 < k) (hd : 0 < d) :
    d * deriv (fun d ↦ log (k * d / sinh (k * d))) d = 1 - k * d * cosh (k * d) / sinh (k * d) := by
  have hder : HasDerivAt (fun d ↦ log (k * d / sinh (k * d))) _ d :=
    (((hasDerivAt_id' _).const_mul k).fun_div ((hasDerivAt_id' _).const_mul k).sinh (by positivity)).log (by positivity)
  rw [hder.deriv]
  field_simp

end GapPotentialAndTransferFunctionOf
